import Mathlib

/-!
# Algebra of the Grønbech-Jensen–Farago integrator for Langevin dynamics

A particle of mass mS obeys Langevin dynamics with constant friction rate gs at temperature T; ths = k_BT/mS. The Grønbech-Jensen–Farago (GJF) integrator advances it by a time step hs, using bS = 1/(1+gs·hs/2) and aS = (1−gs·hs/2)·bS. In one step, v0 is the initial velocity, f0 and f1 the forces at the old and new positions, dS the displacement, vS the new velocity, and bet the bath's impulse, a zero-mean Gaussian of variance 2·mS·gs·k_BT·hs.

GJF and the BAOAB integrator share five stages: half kick, half move, thermostat, half move, half kick. pS is the velocity after the first half kick and qS that after the thermostat, which multiplies the velocity by cc (aS for GJF, exp(−gs·hs) for BAOAB) and adds noise. Under a constant force Fs the drift velocity is Fs·tauS/mS, with the mobility time tauS = (hs/2)(1+cc)/(1−cc).
-/

open Real

namespace AlgebraOfTheGrNbechJensen

/-- The GJF coefficients satisfy 1 + aS = 2·bS. -/
theorem one_add_a_eq_two_b (hs gs bS aS : ℝ) (hhs : 0 < hs) (hgs : 0 < gs) (ebS : bS = 1 / (1 + gs * hs / 2))
    (eaS : aS = (1 - gs * hs / 2) * bS) :
    1 + aS = 2 * bS := by
  subst eaS ebS
  field_simp
  ring

/-- The GJF coefficients satisfy 1 − aS = bS·gs·hs. -/
theorem one_sub_a_eq_b_mul_friction_mul_step (hs gs bS aS : ℝ) (hhs : 0 < hs) (hgs : 0 < gs) (ebS : bS = 1 / (1 + gs * hs / 2))
    (eaS : aS = (1 - gs * hs / 2) * bS) :
    1 - aS = bS * gs * hs := by
  subst eaS ebS
  field_simp
  ring

/-- The GJF coefficients satisfy 1 − aS² = 2·bS²·gs·hs. -/
theorem one_sub_a_sq_eq_two_b_sq_mul_friction_mul_step (hs gs bS aS : ℝ) (hhs : 0 < hs) (hgs : 0 < gs) (ebS : bS = 1 / (1 + gs * hs / 2))
    (eaS : aS = (1 - gs * hs / 2) * bS) :
    1 - aS ^ 2 = 2 * bS ^ 2 * gs * hs := by
  subst eaS ebS
  field_simp
  ring

/-- The explicit GJF displacement dS solves the implicit position equation, in which the friction impulse −mS·gs·dS contains the displacement itself. -/
theorem explicit_displacement_solves_implicit_equation (v0 f0 bet hs gs mS bS dS : ℝ) (hhs : 0 < hs) (hgs : 0 < gs) (hmS : 0 < mS)
    (ebS : bS = 1 / (1 + gs * hs / 2))
    (edS : dS = bS * hs * (v0 + hs * f0 / (2 * mS) + bet / (2 * mS))) :
    dS = hs * v0 + hs / (2 * mS) * (hs * f0 - mS * gs * dS + bet) := by
  subst edS ebS
  field_simp
  ring

/-- The explicit GJF update changes the velocity by the sum of the trapezoidal force impulse hs·(f0 + f1)/2, the friction impulse −mS·gs·dS and the bath's impulse, divided by the mass. -/
theorem explicit_velocity_satisfies_momentum_balance (v0 f0 f1 bet hs gs mS bS dS aS vS : ℝ) (hhs : 0 < hs) (hgs : 0 < gs) (hmS : 0 < mS)
    (ebS : bS = 1 / (1 + gs * hs / 2))
    (edS : dS = bS * hs * (v0 + hs * f0 / (2 * mS) + bet / (2 * mS)))
    (eaS : aS = (1 - gs * hs / 2) * bS)
    (evS : vS = aS * v0 + hs * (aS * f0 + f1) / (2 * mS) + bS * bet / mS) :
    vS - v0 = hs * (f0 + f1) / (2 * mS) - gs * dS + bet / mS := by
  subst evS eaS edS ebS
  field_simp
  ring

/-- With thermostat factor aS and added noise bS·bet/mS, the two half moves, at velocities pS and qS, add up to the GJF displacement. -/
theorem two_half_moves_give_gjf_displacement (v0 f0 bet hs gs mS bS dS pS aS qS : ℝ) (hhs : 0 < hs) (hgs : 0 < gs) (hmS : 0 < mS)
    (ebS : bS = 1 / (1 + gs * hs / 2))
    (edS : dS = bS * hs * (v0 + hs * f0 / (2 * mS) + bet / (2 * mS)))
    (epS : pS = v0 + hs * f0 / (2 * mS)) (eaS : aS = (1 - gs * hs / 2) * bS)
    (eqS : qS = aS * pS + bS * bet / mS) :
    hs * (pS + qS) / 2 = dS := by
  subst eqS eaS epS edS ebS
  field_simp
  ring

/-- With thermostat factor aS and added noise bS·bet/mS, a half kick by the new force f1 turns qS into the new GJF velocity. -/
theorem final_half_kick_gives_gjf_velocity (v0 f0 f1 bet hs gs mS bS aS pS qS vS : ℝ) (hhs : 0 < hs) (hgs : 0 < gs) (hmS : 0 < mS)
    (ebS : bS = 1 / (1 + gs * hs / 2)) (eaS : aS = (1 - gs * hs / 2) * bS)
    (epS : pS = v0 + hs * f0 / (2 * mS)) (eqS : qS = aS * pS + bS * bet / mS)
    (evS : vS = aS * v0 + hs * (aS * f0 + f1) / (2 * mS) + bS * bet / mS) :
    qS + hs * f1 / (2 * mS) = vS := by
  subst evS eqS epS eaS ebS
  ring

/-- The variance of the bath's impulse multiplied by (bS/mS)², which is the variance of the GJF thermostat noise, equals (1 − aS²)·ths. -/
theorem gjf_thermostat_noise_variance (hs gs mS ths bS aS : ℝ) (hhs : 0 < hs) (hgs : 0 < gs) (hmS : 0 < mS) (hths : 0 < ths)
    (ebS : bS = 1 / (1 + gs * hs / 2)) (eaS : aS = (1 - gs * hs / 2) * bS) :
    (bS / mS) ^ 2 * 2 * mS * gs * (mS * ths) * hs = (1 - aS ^ 2) * ths := by
  subst eaS ebS
  field_simp
  ring

/-- For a positive thermostat factor cc other than 1, hs/(1 − cc) − hs/2 equals the mobility time tauS. -/
theorem mobility_time_as_difference (hs cc tauS : ℝ) (hhs : 0 < hs) (hcc : 0 < cc) (hne : 1 - cc ≠ 0)
    (etauS : tauS = hs / 2 * (1 + cc) / (1 - cc)) :
    hs / (1 - cc) - hs / 2 = tauS := by
  subst etauS
  field_simp
  ring

/-- With the GJF thermostat factor aS, the mobility time equals 1/gs for every positive step. -/
theorem gjf_mobility_time_eq_inverse_friction (hs gs bS aS : ℝ) (hhs : 0 < hs) (hgs : 0 < gs) (hne : 1 - aS ≠ 0)
    (ebS : bS = 1 / (1 + gs * hs / 2)) (eaS : aS = (1 - gs * hs / 2) * bS) :
    hs / 2 * (1 + aS) / (1 - aS) = 1 / gs := by
  subst eaS ebS
  field_simp
  ring

/-- Under a constant force Fs, with the bath's impulse set to zero, the GJF velocity update leaves the continuous drift velocity Fs/(mS·gs) unchanged for every positive step. -/
theorem continuous_drift_is_fixed_point_of_gjf_velocity_update (Fs hs gs mS : ℝ) (hhs : 0 < hs) (hgs : 0 < gs) (hmS : 0 < mS) :
    (1 - gs * hs / 2) * (1 / (1 + gs * hs / 2)) * (Fs / (mS * gs)) + hs * ((1 - gs * hs / 2) * (1 / (1 + gs * hs / 2)) * Fs + Fs) / (2 * mS) + 1 / (1 + gs * hs / 2) * 0 / mS = Fs / (mS * gs) := by
  field_simp
  ring

/-- A positive thermostat factor cc other than 1 equals (1 − hs/(2·tauS))/(1 + hs/(2·tauS)), which is the GJF expression for aS with 1/tauS in place of the friction rate. -/
theorem thermostat_factor_from_mobility_time (hs cc tauS : ℝ) (hhs : 0 < hs) (hcc : 0 < cc) (hne : 1 - cc ≠ 0)
    (hne1 : 1 + hs / (2 * tauS) ≠ 0) (hne2 : 2 * tauS ≠ 0)
    (etauS : tauS = hs / 2 * (1 + cc) / (1 - cc)) :
    (1 - hs / (2 * tauS)) / (1 + hs / (2 * tauS)) = cc := by
  subst etauS
  field_simp
  ring

end AlgebraOfTheGrNbechJensen
